import Mathlib

/-!
# Surface plasmon of a semi-infinite layered electron gas

Identical two-dimensional electron layers, ds apart, lie in a half-space of relative permittivity ea. The first is at the interface z=0 with a medium of relative permittivity eb. Retardation is neglected, and ks is the in-plane wave number. A sheet charge at height zs has image coefficient (ea−eb)/(ea+eb). Within a spacer, z is measured from the lower layer, and fa and fb are the potentials of the lower and upper layers.

Further, t=ks·ds, g=eb/ea, rr=(1−g)/(1+g) and yy=exp(−t). Squared frequencies are in units of the squared plasma frequency of one layer embedded in permittivity ea. The forms of the potentials are taken as given, as are these squared frequencies: (1+rr)(rr+yy²)/(rr(1−yy²)) for the surface plasmon, which is bound when yy<|rr|, and (1+yy)/(1−yy) and (1−yy)/(1+yy) for the upper and lower edges of the bulk band.
-/

open Real

namespace SurfacePlasmonOfASemiInfinite

/-- For a sheet charge at height zs, with image coefficient (ea−eb)/(ea+eb) and transmission coefficient one plus that, the normal displacement is continuous at z = 0: ea times the slope of the inner potential equals eb times the slope of the outer potential. The common prefactor of the potentials is omitted. -/
theorem image_potential_normal_displacement_continuous (ks zs ea eb : ℝ) (hks : 0 < ks) (hzs : 0 < zs) (hea : 0 < ea) (heb : 0 < eb) :
    ea * deriv (fun z ↦ exp ((-ks) * (zs - z)) + (ea - eb) / (ea + eb) * exp ((-ks) * (z + zs))) 0 = eb * deriv (fun z ↦ (1 + (ea - eb) / (ea + eb)) * exp (ks * (z - zs))) 0 := by
  have hder1 : HasDerivAt (fun z ↦ exp ((-ks) * (zs - z)) + (ea - eb) / (ea + eb) * exp ((-ks) * (z + zs))) _ 0 :=
    (((hasDerivAt_id' _).const_sub zs).const_mul (-ks)).exp.fun_add ((((hasDerivAt_id' _).add_const zs).const_mul (-ks)).exp.const_mul ((ea - eb) / (ea + eb)))
  have hder2 : HasDerivAt (fun z ↦ (1 + (ea - eb) / (ea + eb)) * exp (ks * (z - zs))) _ 0 :=
    (((hasDerivAt_id' _).sub_const zs).const_mul ks).exp.const_mul (1 + (ea - eb) / (ea + eb))
  rw [hder1.deriv, hder2.deriv]
  field_simp
  ring

/-- The squared surface plasmon frequency minus the squared frequency of the upper bulk band edge equals (rr−yy)²/(rr(1−yy²)), provided the denominators are nonzero. -/
theorem surface_mode_minus_upper_band_edge (t g rr yy : ℝ) (ht : 0 < t) (hg : 0 < g) (hne : rr * (1 - yy ^ 2) ≠ 0)
    (hne1 : 1 - yy ≠ 0) (err : rr = (1 - g) / (1 + g)) (eyy : yy = exp (-t)) :
    (1 + rr) * (rr + yy ^ 2) / (rr * (1 - yy ^ 2)) - (1 + yy) / (1 - yy) = (rr - yy) ^ 2 / (rr * (1 - yy ^ 2)) := by
  subst eyy err
  grind

/-- The squared surface plasmon frequency minus the squared frequency of the lower bulk band edge equals (rr+yy)²/(rr(1−yy²)), provided this denominator is nonzero. -/
theorem surface_mode_minus_lower_band_edge (t g rr yy : ℝ) (ht : 0 < t) (hg : 0 < g) (hne : rr * (1 - yy ^ 2) ≠ 0)
    (err : rr = (1 - g) / (1 + g)) (eyy : yy = exp (-t)) :
    (1 + rr) * (rr + yy ^ 2) / (rr * (1 - yy ^ 2)) - (1 - yy) / (1 + yy) = (rr + yy) ^ 2 / (rr * (1 - yy ^ 2)) := by
  subst eyy err
  grind

/-- For positive layer potentials fa and fb, the spacer potential (fa·sinh(ks(ds−z)) + fb·sinh(ks·z))/sinh(ks·ds) has z-derivative ks(fb − fa·cosh(ks·ds))/sinh(ks·ds) at the lower layer, z = 0. -/
theorem spacer_potential_slope_at_lower_layer (ks ds fa fb : ℝ) (hks : 0 < ks) (hds : 0 < ds) (hfa : 0 < fa) (hfb : 0 < fb) :
    deriv (fun z ↦ (fa * sinh (ks * (ds - z)) + fb * sinh (ks * z)) / sinh (ks * ds)) 0 = ks * (fb - fa * cosh (ks * ds)) / sinh (ks * ds) := by
  have hder : HasDerivAt (fun z ↦ (fa * sinh (ks * (ds - z)) + fb * sinh (ks * z)) / sinh (ks * ds)) _ 0 :=
    (((((hasDerivAt_id' _).const_sub ds).const_mul ks).sinh.const_mul fa).fun_add (((hasDerivAt_id' _).const_mul ks).sinh.const_mul fb)).div_const (sinh (ks * ds))
  rw [hder.deriv]
  simp
  ring

/-- For positive layer potentials fa and fb, the same spacer potential has z-derivative ks(fb·cosh(ks·ds) − fa)/sinh(ks·ds) at the upper layer, z = ds. -/
theorem spacer_potential_slope_at_upper_layer (ks ds fa fb : ℝ) (hks : 0 < ks) (hds : 0 < ds) (hfa : 0 < fa) (hfb : 0 < fb) :
    deriv (fun z ↦ (fa * sinh (ks * (ds - z)) + fb * sinh (ks * z)) / sinh (ks * ds)) ds = ks * (fb * cosh (ks * ds) - fa) / sinh (ks * ds) := by
  have hder : HasDerivAt (fun z ↦ (fa * sinh (ks * (ds - z)) + fb * sinh (ks * z)) / sinh (ks * ds)) _ ds :=
    (((((hasDerivAt_id' _).const_sub ds).const_mul ks).sinh.const_mul fa).fun_add (((hasDerivAt_id' _).const_mul ks).sinh.const_mul fb)).div_const (sinh (ks * ds))
  rw [hder.deriv]
  simp
  ring

end SurfacePlasmonOfASemiInfinite
